import Mathlib

/-!
# Two electrons in a parabolic dot: trap separation and classical equilibrium

Two electrons of effective mass m* move in a plane in a circular parabolic trap of frequency ω and repel by the Coulomb interaction. Lengths are in units of √(ħ/(m*ω)) and energies in units of ħω. The potential energy is (r₁² + r₂²)/2 + λ/r, where r₁ and r₂ are the electrons' distances from the trap centre, r is their separation and λ > 0 is the Coulomb coupling.

The symbols x1 and x2 are the two electrons' coordinates along one Cartesian axis. The relative motion has the potential V(r) = r²/4 + λ/r, without the centrifugal term. The length d > 0 is defined by d = (2λ)^(1/3), so λ = d³/2. Writing r = d + x, with x the displacement of the separation from d, gives V = (d + x)²/4 + d³/(2(d + x)).
-/

open Real

namespace TwoElectronsInAParabolicDot

/-- Along one Cartesian axis, the trap energy (x1² + x2²)/2 equals the square of the centre-of-mass coordinate (x1 + x2)/2 plus one quarter of the square of the relative coordinate x1 − x2. -/
theorem trap_energy_splits_into_centre_of_mass_and_relative_parts (x1 x2 : ℝ) :
    (x1 ^ 2 + x2 ^ 2) / 2 = ((x1 + x2) / 2) ^ 2 + (x1 - x2) ^ 2 / 4 := by
  ring

/-- The derivative of the relative potential with respect to the displacement x vanishes at x = 0, that is, at separation d. -/
theorem relative_potential_stationary_at_separation_d (d : ℝ) (hd : 0 < d) (hne : 2 * (d + 0) ≠ 0) :
    deriv (fun x ↦ (d + x) ^ 2 / 4 + d ^ 3 / (2 * (d + x))) 0 = 0 := by
  have hder : HasDerivAt (fun x ↦ (d + x) ^ 2 / 4 + d ^ 3 / (2 * (d + x))) _ 0 :=
    ((((hasDerivAt_id' _).const_add d).fun_pow 2).div_const 4).fun_add ((hasDerivAt_const _ (d ^ 3)).fun_div (((hasDerivAt_id' _).const_add d).const_mul 2) (by positivity))
  rw [hder.deriv]
  field_simp
  ring

/-- At separation d, the trap and Coulomb terms of the relative potential add up to 3d²/4. -/
theorem relative_potential_value_at_separation_d (d : ℝ) (hd : 0 < d) (hne : 2 * (d + 0) ≠ 0) :
    (d + 0) ^ 2 / 4 + d ^ 3 / (2 * (d + 0)) = 3 * d ^ 2 / 4 := by
  field_simp
  ring

end TwoElectronsInAParabolicDot
